import Mathlib

/-!
# Oscillation energy and current of a resonant sinusoidal clock

A load capacitance Cs is driven sinusoidally through a series inductor and resistor, with a constant bias Vs/2. The circuit is in steady state at resonance with angular frequency ws, so the inductance is 1/(ws²·Cs). The load voltage swings between 0 and Vs, and the current is Cs times its time derivative. The time ts is counted from the bottom of the swing, so the load voltage is (Vs/2)(1 − cos(ws·ts)). Its instantaneous departure from the mean Vs/2 is us. As is the amplitude of a sinusoidal load voltage measured from its mean (Vs/2 for this swing), and ws·Cs·As is the corresponding peak current. The oscillation energy is defined as the energy in the inductor at peak current. The theorems take all variables to be positive, including us and ts.
-/

open Real

namespace OscillationEnergyAndCurrentOfA

/-- With the resonant inductance 1/(ws²·Cs) and the peak current ws·Cs·As, the energy in the inductor equals Cs·As²/2. -/
theorem oscillation_energy_at_resonance (Cs ws As : ℝ) (hCs : 0 < Cs) (hws : 0 < ws) (hAs : 0 < As) :
    (ws * Cs * As) ^ 2 / (2 * ws ^ 2 * Cs) = Cs * As ^ 2 / 2 := by
  field_simp

/-- At the voltage Vs/2 + us, the energy in the capacitor is the sum of a constant term Cs·Vs²/8, a cross term Cs·Vs·us/2 and a quadratic term Cs·us²/2. -/
theorem capacitor_energy_expanded_about_bias (Cs Vs us : ℝ) (hCs : 0 < Cs) (hVs : 0 < Vs) (hus : 0 < us) :
    Cs * (Vs / 2 + us) ^ 2 / 2 = Cs * Vs ^ 2 / 8 + Cs * Vs * us / 2 + Cs * us ^ 2 / 2 := by
  ring

/-- For the load voltage (Vs/2)(1 − cos(ws·ts)), the current, Cs times the derivative of this voltage with respect to ts, equals (ws·Cs·Vs/2)·sin(ws·ts). -/
theorem load_current_for_sinusoidal_swing (Cs Vs ws ts : ℝ) (hCs : 0 < Cs) (hVs : 0 < Vs) (hws : 0 < ws) (hts : 0 < ts) :
    Cs * deriv (fun ts ↦ Vs / 2 * (1 - cos (ws * ts))) ts = ws * Cs * Vs / 2 * sin (ws * ts) := by
  have hder : HasDerivAt (fun ts ↦ Vs / 2 * (1 - cos (ws * ts))) _ ts :=
    (((hasDerivAt_id' _).const_mul ws).cos.const_sub 1).const_mul (Vs / 2)
  rw [hder.deriv]
  ring

end OscillationEnergyAndCurrentOfA
